import Mathlib

/-!
# Heat transfer between a vibrating layer and its substrate

A two-dimensional layer exchanges heat with a substrate through flexural vibrations of angular frequency ω and in-plane wavenumber q. The layer has mass per area ρ, bending stiffness κ and damping rate γ. A uniform spring of stiffness per area K joins it to the substrate, a scalar elastic half-space of density ρₛ and wave speed c, in which waves run into the depth with real wavenumber p > 0.

For the thermal occupation, y = ħω is the energy of one quantum and Th = k_B·T the thermal energy; the Bose occupation is 1/(exp(y/Th) − 1).

For the transmission, let s = ρₛc²p. Then A = K²s/(s² + K²), B = ργω and Y = ρω² − κq⁴ − Ks²/(s² + K²). The transmitted fraction is taken to be 4AB/(Y² + (A + B)²).
-/

open Real

namespace HeatTransferBetweenAVibratingLayer

/-- The energy of a quantum times the derivative of its Bose occupation with respect to the thermal energy Th equals x²eˣ/(eˣ − 1)², where x = y/Th. -/
theorem quantum_energy_mul_deriv_bose_occupation (y Th : ℝ) (hy : 0 < y) (hTh : 0 < Th) (hne : exp (y / Th) - 1 ≠ 0)
    (hne1 : (exp (y / Th) - 1) ^ 2 ≠ 0) :
    y * deriv (fun Th ↦ 1 / (exp (y / Th) - 1)) Th = (y / Th) ^ 2 * exp (y / Th) / (exp (y / Th) - 1) ^ 2 := by
  have hder : HasDerivAt (fun Th ↦ 1 / (exp (y / Th) - 1)) _ Th :=
    (hasDerivAt_const _ 1).fun_div (((hasDerivAt_const _ y).fun_div (hasDerivAt_id' _) (by positivity)).exp.sub_const 1) hne
  rw [hder.deriv]
  ring

/-- The derivative of the transmitted fraction with respect to the damping term B, at fixed A and Y, is 4A(Y² + A² − B²)/(Y² + (A + B)²)². -/
theorem deriv_transmission_wrt_damping_term (Y A B : ℝ) (hA : 0 < A) (hB : 0 < B) (hne : Y ^ 2 + (A + B) ^ 2 ≠ 0)
    (hne1 : (Y ^ 2 + (A + B) ^ 2) ^ 2 ≠ 0) :
    deriv (fun B ↦ 4 * A * B / (Y ^ 2 + (A + B) ^ 2)) B = 4 * A * (Y ^ 2 + A ^ 2 - B ^ 2) / (Y ^ 2 + (A + B) ^ 2) ^ 2 := by
  have hder : HasDerivAt (fun B ↦ 4 * A * B / (Y ^ 2 + (A + B) ^ 2)) _ B :=
    ((hasDerivAt_id' _).const_mul (4 * A)).fun_div ((((hasDerivAt_id' _).const_add A).fun_pow 2).const_add (Y ^ 2)) hne
  rw [hder.deriv]
  ring

end HeatTransferBetweenAVibratingLayer
